import Mathlib

/-!
# Steady circular polarisation in a planar microcavity

Polaritons in a planar microcavity are injected along x in the TM or TE state. One elastic scattering event carries them to a direction at angle φ from x and keeps their in-plane polarisation. They then evolve freely, with lifetime τ for both polarisations and steady arrivals.

The symbol u is Ωτ, where ħΩ is the TM energy minus the TE energy at the given wavenumber. The symbol v is Ω_b τ, where ħΩ_b is the energy by which birefringence with axes x and y raises the x mode above the y mode. Both are taken as positive.

The steady circular polarisation degree has magnitude u|sin 2φ|/(1 + u² + v² + 2uv cos 2φ). Without birefringence it is u/(1 + u²) on the diagonals. With birefringence its peak over all directions is u/√((1 + u² + v²)² − (2uv)²).
-/

open Real

namespace SteadyCircularPolarisationInAPlanar

/-- Without birefringence, the magnitude u/(1 + u²) of the circular degree on a diagonal has the derivative (1 − u²)/(1 + u²)² with respect to u. -/
theorem deriv_diagonal_circular_degree (u : ℝ) (hu : 0 < u) :
    deriv (fun u ↦ u / (1 + u ^ 2)) u = (1 - u ^ 2) / (1 + u ^ 2) ^ 2 := by
  have hder : HasDerivAt (fun u ↦ u / (1 + u ^ 2)) _ u :=
    (hasDerivAt_id' _).fun_div (((hasDerivAt_id' _).fun_pow 2).const_add 1) (by positivity)
  rw [hder.deriv]
  ring

/-- The radicand in the peak circular degree with birefringence equals its value without birefringence, (1 + u²)², plus v²(v² + 2 − 2u²). -/
theorem peak_radicand_eq_unbirefringent_add (u v : ℝ) (hu : 0 < u) (hv : 0 < v) :
    (1 + u ^ 2 + v ^ 2) ^ 2 - (2 * u * v) ^ 2 = (1 + u ^ 2) ^ 2 + v ^ 2 * (v ^ 2 + 2 - 2 * u ^ 2) := by
  ring

end SteadyCircularPolarisationInAPlanar
